import Mathlib

/-!
# Electrons in an oscillating field with collisions

Electrons of charge −q, mass ms and uniform number density nd move among gas molecules and immobile neutralising ions. A uniform electric field Ea·cos(w·t) acts along one axis, with amplitude Ea, angular frequency w and time t. No magnetic force acts. Each electron collides with a molecule with probability nu per unit time, whatever its velocity, and the mean velocity just after a collision is zero. The symbol us is the mean electron velocity at time t in the steady oscillation. The mean ohmic power density is the average of current density times field over one period, (nd·q²·Ea²/(2·ms))·nu/(nu² + w²).
-/

open Real

namespace ElectronsInAnOscillatingFieldWith

/-- The steady oscillating mean velocity satisfies the Langevin equation at any time t > 0: mass times the time derivative of the velocity equals the field force −q·Ea·cos(w·t) plus the friction force −ms·nu·us. -/
theorem steady_velocity_satisfies_langevin_equation (nu w ms q Ea t us : ℝ) (hnu : 0 < nu) (hw : 0 < w) (hms : 0 < ms) (hq : 0 < q)
    (hEa : 0 < Ea) (ht : 0 < t)
    (eus : us = (-(q * Ea / ms)) * (nu * cos (w * t) + w * sin (w * t)) / (nu ^ 2 + w ^ 2)) :
    ms * deriv (fun t ↦ (-(q * Ea / ms)) * (nu * cos (w * t) + w * sin (w * t)) / (nu ^ 2 + w ^ 2)) t = (-q) * Ea * cos (w * t) - ms * nu * us := by
  subst eus
  have hder : HasDerivAt (fun t ↦ (-(q * Ea / ms)) * (nu * cos (w * t) + w * sin (w * t)) / (nu ^ 2 + w ^ 2)) _ t :=
    (((((hasDerivAt_id' _).const_mul w).cos.const_mul nu).fun_add (((hasDerivAt_id' _).const_mul w).sin.const_mul w)).const_mul (-(q * Ea / ms))).div_const (nu ^ 2 + w ^ 2)
  rw [hder.deriv]
  field_simp
  ring

/-- When the collision frequency equals the angular frequency w of the field, the expression for the mean ohmic power density takes the value nd·q²·Ea²/(4·ms·w). -/
theorem mean_power_when_collision_frequency_equals_angular_frequency (w nd ms q Ea : ℝ) (hw : 0 < w) (hnd : 0 < nd) (hms : 0 < ms) (hq : 0 < q) (hEa : 0 < Ea) :
    nd * q ^ 2 * Ea ^ 2 / (2 * ms) * w / (w ^ 2 + w ^ 2) = nd * q ^ 2 * Ea ^ 2 / (4 * ms * w) := by
  field_simp
  ring

end ElectronsInAnOscillatingFieldWith
